import Mathlib

/-!
# Fixed-nucleus energy and mass polarization from two boron isotopes

A nucleus of mass Mn binds nonrelativistic electrons of mass ms by Coulomb forces; mured = ms·Mn/(ms+Mn) is the reduced mass. With λ = mured/Mn, the ground-state energy in hartree is (1−λ)·ε(λ), where ε(λ) is modelled as e0+λ·k1 or e0+λ·k1+λ²·k2. Here e0 is the fixed-nucleus energy, k1 the mass-polarization coefficient and k2 the second-order coefficient. The values of λ for ¹⁰B and ¹¹B are a and b, Eb is the energy of ¹¹B, and Dl is the energy of ¹⁰B minus Eb. The line through the two points (λ, ε) estimates k1 by its slope, called Kq, and e0 by its intercept at λ = 0. The hypotheses take Eb, e0 and k2 positive, although physically Eb and e0 are negative and k2 ≤ 0; the algebra does not use these signs.
-/

open Real

namespace FixedNucleusEnergyAndMassPolarization

/-- The ratio λ of the reduced mass to the nuclear mass equals ms/(ms+Mn). -/
theorem reduced_mass_over_nuclear_mass (Mn ms mured : ℝ) (hMn : 0 < Mn) (hms : 0 < ms) (emured : mured = ms * Mn / (ms + Mn)) :
    mured / Mn = ms / (ms + Mn) := by
  subst emured
  field_simp

/-- The ratio of the reduced mass to the electron mass equals 1−λ, where λ = mured/Mn. -/
theorem reduced_mass_over_electron_mass_eq_one_sub_lambda (Mn ms mured : ℝ) (hMn : 0 < Mn) (hms : 0 < ms) (emured : mured = ms * Mn / (ms + Mn)) :
    mured / ms = 1 - mured / Mn := by
  subst emured
  field_simp
  ring

/-- In the linear model, with positive a, b, e0 and k1, the energy of ¹⁰B minus that of ¹¹B is the sum of the normal mass shift −(a−b)·e0 and the specific mass shift (a−b)·(1−a−b)·k1. -/
theorem isotope_difference_eq_normal_plus_specific_mass_shift (a b e0 k1 : ℝ) (ha : 0 < a) (hb : 0 < b) (he0 : 0 < e0) (hk1 : 0 < k1) :
    (1 - a) * (e0 + a * k1) - (1 - b) * (e0 + b * k1) = (-(a - b)) * e0 + (a - b) * (1 - a - b) * k1 := by
  ring

/-- At fixed positive a, b and Eb, the derivative of the slope estimate with respect to the isotope difference Dl > 0 is 1/((1−a)·(a−b)). -/
theorem slope_estimate_deriv_wrt_isotope_difference (a b Eb Dl : ℝ) (ha : 0 < a) (hb : 0 < b) (hEb : 0 < Eb) (hDl : 0 < Dl) (hne : a - b ≠ 0)
    (hne1 : 1 - a ≠ 0) (hne2 : 1 - b ≠ 0) (hne3 : (1 - a) * (a - b) ≠ 0) :
    deriv (fun Dl ↦ ((Eb + Dl) / (1 - a) - Eb / (1 - b)) / (a - b)) Dl = 1 / ((1 - a) * (a - b)) := by
  have hder : HasDerivAt (fun Dl ↦ ((Eb + Dl) / (1 - a) - Eb / (1 - b)) / (a - b)) _ Dl :=
    ((((hasDerivAt_id' _).const_add Eb).div_const (1 - a)).sub_const (Eb / (1 - b))).div_const (a - b)
  rw [hder.deriv]
  field_simp

/-- At fixed positive a, b and Eb, the derivative of the estimated fixed-nucleus energy with respect to the isotope difference Dl > 0 is −b/((1−a)·(a−b)). -/
theorem intercept_estimate_deriv_wrt_isotope_difference (a b Eb Dl : ℝ) (ha : 0 < a) (hb : 0 < b) (hEb : 0 < Eb) (hDl : 0 < Dl) (hne : 1 - b ≠ 0)
    (hne1 : a - b ≠ 0) (hne2 : 1 - a ≠ 0) (hne3 : (1 - a) * (a - b) ≠ 0) :
    deriv (fun Dl ↦ Eb / (1 - b) - b * (((Eb + Dl) / (1 - a) - Eb / (1 - b)) / (a - b))) Dl = (-b) / ((1 - a) * (a - b)) := by
  have hder : HasDerivAt (fun Dl ↦ Eb / (1 - b) - b * (((Eb + Dl) / (1 - a) - Eb / (1 - b)) / (a - b))) _ Dl :=
    ((((((hasDerivAt_id' _).const_add Eb).div_const (1 - a)).sub_const (Eb / (1 - b))).div_const (a - b)).const_mul b).const_sub (Eb / (1 - b))
  rw [hder.deriv]
  field_simp

/-- For ε(λ) = e0+λ·k1+λ²·k2 with positive coefficients, the line through the points at distinct positive values λ = a and λ = b has slope Kq = k1+(a+b)·k2. -/
theorem slope_estimate_bias_from_quadratic_term (a b e0 k1 k2 Kq : ℝ) (ha : 0 < a) (hb : 0 < b) (he0 : 0 < e0) (hk1 : 0 < k1)
    (hk2 : 0 < k2) (hne : a - b ≠ 0)
    (eKq : Kq = (e0 + a * k1 + a ^ 2 * k2 - (e0 + b * k1 + b ^ 2 * k2)) / (a - b)) :
    Kq = k1 + (a + b) * k2 := by
  subst eKq
  field_simp
  ring

/-- For ε(λ) = e0+λ·k1+λ²·k2 with positive coefficients, the line through the points at distinct positive values λ = a and λ = b has intercept ε(b)−b·Kq = e0−a·b·k2. -/
theorem intercept_estimate_bias_from_quadratic_term (a b e0 k1 k2 Kq : ℝ) (ha : 0 < a) (hb : 0 < b) (he0 : 0 < e0) (hk1 : 0 < k1)
    (hk2 : 0 < k2) (hne : a - b ≠ 0)
    (eKq : Kq = (e0 + a * k1 + a ^ 2 * k2 - (e0 + b * k1 + b ^ 2 * k2)) / (a - b)) :
    e0 + b * k1 + b ^ 2 * k2 - b * Kq = e0 - a * b * k2 := by
  subst eKq
  field_simp
  ring

end FixedNucleusEnergyAndMassPolarization
